import Mathlib

/-!
# Algebraic steps in entropy bounds for site and Bloch measurements on benzene

An electron on benzene's Hückel ring is asked "on site 0?" or "in Bloch state 0?", its state restricted to a qubit. The sum of the two measurement entropies is to be bounded from below.

For two orthonormal bases, al and be are the Rényi orders α and β, and s = 1/α − 1. The Maassen–Uffink bound follows by Riesz–Thorin interpolation of the overlap matrix between ℓ¹ → ℓ^∞ (weight s) and ℓ² → ℓ² (weight 1 − s), for 1/2 < α < 1. Amplitudes η in the second basis satisfy ln‖η‖_(2β) = [(1 − β)/(2β)]·H_β, with H_β their Rényi entropy.

For the qubit, z = cos t, where t is the angle between state and measurement axis on the qubit's sphere. The measurement's Shannon entropy f(t) has fourth t-derivative 1 + 1/(1 − z²) − z·artanh z, and z·artanh z ≤ z²/(1 − z²). These facts are taken as given.
-/

open Real

namespace AlgebraicStepsInEntropyBoundsFor

/-- The Rényi orders α and β = α/(2α − 1) satisfy the conjugacy condition 1/α + 1/β = 2, for α > 0 and α ≠ 1/2. -/
theorem renyi_orders_reciprocals_sum_to_two (al be : ℝ) (hal : 0 < al) (hne : 2 * al - 1 ≠ 0) (hne1 : be ≠ 0)
    (ebe : be = al / (2 * al - 1)) :
    1 / al + 1 / be = 2 := by
  subst ebe
  field_simp
  ring

/-- For α > 0, weighting the reciprocal exponents of ℓ¹ and ℓ² by s = 1/α − 1 and 1 − s gives s + (1 − s)/2 = 1/(2α), the reciprocal exponent of ℓ^(2α). -/
theorem interpolated_reciprocal_exponent_eq_inv_two_alpha (al : ℝ) (hal : 0 < al) :
    1 / al - 1 + (1 - (1 / al - 1)) / 2 = 1 / (2 * al) := by
  ring

/-- For the conjugate order β = α/(2α − 1), the coefficient (1 − β)/(2β) of the Rényi entropy H_β equals −s/2, where s = 1/α − 1. -/
theorem conjugate_entropy_coefficient_eq_neg_half_s (al be : ℝ) (hal : 0 < al) (hne : 2 * al - 1 ≠ 0) (hne1 : 2 * be ≠ 0)
    (ebe : be = al / (2 * al - 1)) :
    (1 - be) / (2 * be) = (-(1 / al - 1)) / 2 := by
  subst ebe
  grind

/-- For z > 0 with z² ≠ 1, the expression 1 + 1/(1 − z²) − z²/(1 − z²) equals 2. It is the formula for the entropy's fourth derivative with z·artanh z replaced by z²/(1 − z²). -/
theorem fourth_derivative_lower_bound_expression_eq_two (z : ℝ) (hz : 0 < z) (hne : 1 - z ^ 2 ≠ 0) :
    1 + 1 / (1 - z ^ 2) - z ^ 2 / (1 - z ^ 2) = 2 := by
  field_simp
  ring

end AlgebraicStepsInEntropyBoundsFor
